import Mathlib

/-!
# Photobleaching of an absorbing film with transparent products

Laser light enters a film at normal incidence and converts immobile, initially uniform absorbers irreversibly. Matrix and products are transparent, except in the last theorem, where the products absorb as strongly as the absorbers. Reflection at the back face, interference and scattering are neglected.

sg is the absorption cross-section (for attenuation in powers of e), q1 the fraction of absorbed photons that convert an absorber, J0 the constant incident photon flux just inside the surface, and N0 the initial absorber density. At depth z below the surface and time t after the start of exposure, Mz is the absorber density and Iz the photon flux.

In dimensionless form, A = sg·N0·z is the initial optical depth down to z, S = q1·sg·J0·t the surface dose, red = Mz/N0 the remaining absorber fraction, flx = Iz/J0 the relative flux, and den = exp A + exp S − 1 their common denominator.
-/

open Real

namespace PhotobleachingOfAnAbsorbingFilmWith

/-- The derivative of the remaining absorber fraction exp A / (exp A + exp S − 1) with respect to the surface dose S is minus the product of this fraction and the relative flux. -/
theorem deriv_remaining_fraction_wrt_dose (A S den flx red : ℝ) (hA : 0 < A) (hS : 0 < S) (hne : den ≠ 0)
    (hne1 : exp A + exp S - 1 ≠ 0) (eden : den = exp A + exp S - 1)
    (eflx : flx = exp S / den) (ered : red = exp A / den) :
    deriv (fun S ↦ exp A / (exp A + exp S - 1)) S = (-red) * flx := by
  subst ered eflx eden
  have hder : HasDerivAt (fun S ↦ exp A / (exp A + exp S - 1)) _ S :=
    (hasDerivAt_const _ (exp A)).fun_div (((hasDerivAt_id' _).exp.const_add (exp A)).sub_const 1) hne1
  rw [hder.deriv]
  field_simp
  ring

/-- The derivative of the relative flux exp S / (exp A + exp S − 1) with respect to the initial optical depth A is minus the product of the remaining absorber fraction and the relative flux. -/
theorem deriv_relative_flux_wrt_optical_depth (A S den flx red : ℝ) (hA : 0 < A) (hS : 0 < S) (hne : den ≠ 0)
    (hne1 : exp A + exp S - 1 ≠ 0) (eden : den = exp A + exp S - 1)
    (eflx : flx = exp S / den) (ered : red = exp A / den) :
    deriv (fun A ↦ exp S / (exp A + exp S - 1)) A = (-red) * flx := by
  subst ered eflx eden
  have hder : HasDerivAt (fun A ↦ exp S / (exp A + exp S - 1)) _ A :=
    (hasDerivAt_const _ (exp S)).fun_div (((hasDerivAt_id' _).exp.add_const (exp S)).sub_const 1) hne1
  rw [hder.deriv]
  field_simp
  ring

/-- The explicit absorber density profile satisfies the conversion rate equation: its time derivative at fixed depth is −q1·sg·Mz·Iz. -/
theorem absorber_density_satisfies_conversion_rate_equation (sg q1 J0 N0 z t Iz Mz : ℝ) (hsg : 0 < sg) (hq1 : 0 < q1) (hJ0 : 0 < J0) (hN0 : 0 < N0)
    (hz : 0 < z) (ht : 0 < t) (hne : exp (sg * N0 * z) + exp (q1 * sg * J0 * t) - 1 ≠ 0)
    (eIz : Iz = J0 * exp (q1 * sg * J0 * t) / (exp (sg * N0 * z) + exp (q1 * sg * J0 * t) - 1))
    (eMz : Mz = N0 * exp (sg * N0 * z) / (exp (sg * N0 * z) + exp (q1 * sg * J0 * t) - 1)) :
    deriv (fun t ↦ N0 * exp (sg * N0 * z) / (exp (sg * N0 * z) + exp (q1 * sg * J0 * t) - 1)) t = (-q1) * sg * Mz * Iz := by
  subst eMz eIz
  have hder : HasDerivAt (fun t ↦ N0 * exp (sg * N0 * z) / (exp (sg * N0 * z) + exp (q1 * sg * J0 * t) - 1)) _ t :=
    (hasDerivAt_const _ (N0 * exp (sg * N0 * z))).fun_div ((((hasDerivAt_id' _).const_mul (q1 * sg * J0)).exp.const_add (exp (sg * N0 * z))).sub_const 1) hne
  rw [hder.deriv]
  field_simp
  ring

/-- The explicit photon flux profile satisfies the attenuation equation: its depth derivative at fixed time is −sg·Mz·Iz. -/
theorem photon_flux_satisfies_attenuation_equation (sg q1 J0 N0 z t Iz Mz : ℝ) (hsg : 0 < sg) (hq1 : 0 < q1) (hJ0 : 0 < J0) (hN0 : 0 < N0)
    (hz : 0 < z) (ht : 0 < t) (hne : exp (sg * N0 * z) + exp (q1 * sg * J0 * t) - 1 ≠ 0)
    (eIz : Iz = J0 * exp (q1 * sg * J0 * t) / (exp (sg * N0 * z) + exp (q1 * sg * J0 * t) - 1))
    (eMz : Mz = N0 * exp (sg * N0 * z) / (exp (sg * N0 * z) + exp (q1 * sg * J0 * t) - 1)) :
    deriv (fun z ↦ J0 * exp (q1 * sg * J0 * t) / (exp (sg * N0 * z) + exp (q1 * sg * J0 * t) - 1)) z = (-sg) * Mz * Iz := by
  subst eMz eIz
  have hder : HasDerivAt (fun z ↦ J0 * exp (q1 * sg * J0 * t) / (exp (sg * N0 * z) + exp (q1 * sg * J0 * t) - 1)) _ z :=
    (hasDerivAt_const _ (J0 * exp (q1 * sg * J0 * t))).fun_div ((((hasDerivAt_id' _).const_mul (sg * N0)).exp.add_const (exp (q1 * sg * J0 * t))).sub_const 1) hne
  rw [hder.deriv]
  field_simp
  ring

/-- For products that absorb as strongly as the absorbers, the remaining fraction exp(−S·exp(−A)) has a derivative with respect to the surface dose S equal to −exp(−A) times the fraction itself. -/
theorem remaining_fraction_rate_with_absorbing_products (A S : ℝ) (hA : 0 < A) (hS : 0 < S) :
    deriv (fun S ↦ exp ((-S) * exp (-A))) S = (-exp (-A)) * exp ((-S) * exp (-A)) := by
  have hder : HasDerivAt (fun S ↦ exp ((-S) * exp (-A))) _ S :=
    ((hasDerivAt_id' _).fun_neg.mul_const (exp (-A))).exp
  rw [hder.deriv]
  ring

end PhotobleachingOfAnAbsorbingFilmWith
